import Mathlib

/-!
# Nitrogen radical supply and surface probabilities from a saturation curve

Nitrogen atoms, produced at constant rate GG in a well-mixed, quasi-steady gas, each convert one site on a wafer film of area A_s with initially NN sites per area; U is the unreacted fraction. An atom striking the film reacts with probability ss·U or recombines with probability γ_f; walls of area A_w remove it with probability γ_w. There are no other losses. With aa = γ_w·A_w + γ_f·A_s and bb = ss·A_s, the rate law is dU/dt = −ss·U·GG/(NN·(aa + bb·U)), and the plasma time is t(U) = NN/(ss·GG)·(aa·ln(1/U) + bb·(1 − U)).

In the scaling theorem, lam is a common factor multiplying ss, γ_w and γ_f. In the sensitivity theorems, lam is the titration time NN·A_s/GG, x the atom density with saturated wafers, and y that without wafers; γ_f is 4·NN/v̄ times f = (1/x − 1/y)/lam, with v̄ the mean atomic speed.
-/

open Real

namespace NitrogenRadicalSupplyAndSurfaceProbabilities

/-- The derivative of aa·ln(1/U) + bb·(1 − U) with respect to the unreacted fraction U, multiplied by −U, equals aa + bb·U, the effective area for loss of atoms by recombination and reaction. -/
theorem integrated_rate_law_gives_effective_loss_area (aa bb U : ℝ) (haa : 0 < aa) (hbb : 0 < bb) (hU : 0 < U) :
    (-U) * deriv (fun U ↦ aa * log (1 / U) + bb * (1 - U)) U = aa + bb * U := by
  have hder : HasDerivAt (fun U ↦ aa * log (1 / U) + bb * (1 - U)) _ U :=
    ((((hasDerivAt_const _ 1).fun_div (hasDerivAt_id' _) (by positivity)).log (by positivity)).const_mul aa).fun_add (((hasDerivAt_id' _).const_sub 1).const_mul bb)
  rw [hder.deriv]
  field_simp
  ring

/-- The derivative of the plasma time t(U) with respect to the unreacted fraction U is the reciprocal of the rate −ss·U·GG/(NN·(aa + bb·U)). -/
theorem plasma_time_derivative_is_reciprocal_of_rate_law (aa bb ss GG NN U : ℝ) (haa : 0 < aa) (hbb : 0 < bb) (hss : 0 < ss) (hGG : 0 < GG)
    (hNN : 0 < NN) (hU : 0 < U) (hne : (-ss) * U * GG / (NN * (aa + bb * U)) ≠ 0) :
    deriv (fun U ↦ NN / (ss * GG) * (aa * log (1 / U) + bb * (1 - U))) U = 1 / ((-ss) * U * GG / (NN * (aa + bb * U))) := by
  have hder : HasDerivAt (fun U ↦ NN / (ss * GG) * (aa * log (1 / U) + bb * (1 - U))) _ U :=
    (((((hasDerivAt_const _ 1).fun_div (hasDerivAt_id' _) (by positivity)).log (by positivity)).const_mul aa).fun_add (((hasDerivAt_id' _).const_sub 1).const_mul bb)).const_mul (NN / (ss * GG))
  rw [hder.deriv]
  field_simp
  ring

/-- When ss, aa and bb are all multiplied by a positive factor lam, the plasma time needed to reach a given unreacted fraction U has zero derivative with respect to lam. -/
theorem plasma_time_insensitive_to_common_scaling_of_probabilities (aa bb ss GG NN U lam : ℝ) (haa : 0 < aa) (hbb : 0 < bb) (hss : 0 < ss) (hGG : 0 < GG)
    (hNN : 0 < NN) (hU : 0 < U) (hlam : 0 < lam) :
    deriv (fun lam ↦ NN / (lam * ss * GG) * (lam * aa * log (1 / U) + lam * bb * (1 - U))) lam + 1 = 1 := by
  have hder : HasDerivAt (fun lam ↦ NN / (lam * ss * GG) * (lam * aa * log (1 / U) + lam * bb * (1 - U))) _ lam :=
    ((hasDerivAt_const _ NN).fun_div (((hasDerivAt_id' _).mul_const ss).mul_const GG) (by positivity)).fun_mul ((((hasDerivAt_id' _).mul_const aa).mul_const (log (1 / U))).fun_add (((hasDerivAt_id' _).mul_const bb).mul_const (1 - U)))
  rw [hder.deriv]
  field_simp
  ring

/-- For f = (1/x − 1/y)/lam, which is proportional to the film's recombination probability, the relative sensitivity lam·(∂f/∂lam)/f to the titration time lam equals −1, provided f is nonzero. -/
theorem film_recombination_relative_sensitivity_to_titration_time (lam x y : ℝ) (hlam : 0 < lam) (hx : 0 < x) (hy : 0 < y)
    (hne : (1 / x - 1 / y) / lam ≠ 0) :
    lam * deriv (fun lam ↦ (1 / x - 1 / y) / lam) lam / ((1 / x - 1 / y) / lam) = -1 := by
  have hder : HasDerivAt (fun lam ↦ (1 / x - 1 / y) / lam) _ lam :=
    (hasDerivAt_const _ (1 / x - 1 / y)).fun_div (hasDerivAt_id' _) (by positivity)
  rw [hder.deriv]
  grind

/-- For f = (1/x − 1/y)/lam with y ≠ x, the relative sensitivity x·(∂f/∂x)/f to the atom density x with saturated wafers equals −y/(y − x). -/
theorem film_recombination_relative_sensitivity_to_saturated_density (lam x y : ℝ) (hlam : 0 < lam) (hx : 0 < x) (hy : 0 < y)
    (hne : (1 / x - 1 / y) / lam ≠ 0) (hne1 : y - x ≠ 0) :
    x * deriv (fun x ↦ (1 / x - 1 / y) / lam) x / ((1 / x - 1 / y) / lam) = (-y) / (y - x) := by
  have hder : HasDerivAt (fun x ↦ (1 / x - 1 / y) / lam) _ x :=
    (((hasDerivAt_const _ 1).fun_div (hasDerivAt_id' _) (by positivity)).sub_const (1 / y)).div_const lam
  rw [hder.deriv]
  field_simp
  ring

/-- For f = (1/x − 1/y)/lam with y ≠ x, the relative sensitivity y·(∂f/∂y)/f to the atom density y without wafers equals x/(y − x). -/
theorem film_recombination_relative_sensitivity_to_empty_reactor_density (lam x y : ℝ) (hlam : 0 < lam) (hx : 0 < x) (hy : 0 < y)
    (hne : (1 / x - 1 / y) / lam ≠ 0) (hne1 : y - x ≠ 0) :
    y * deriv (fun y ↦ (1 / x - 1 / y) / lam) y / ((1 / x - 1 / y) / lam) = x / (y - x) := by
  have hder : HasDerivAt (fun y ↦ (1 / x - 1 / y) / lam) _ y :=
    (((hasDerivAt_const _ 1).fun_div (hasDerivAt_id' _) (by positivity)).const_sub (1 / x)).div_const lam
  rw [hder.deriv]
  field_simp
  ring

end NitrogenRadicalSupplyAndSurfaceProbabilities
